import Mathlib

/-!
# Chain branching in H₂–O₂ oxidation: radical growth and the density dependence of the net branching rate

In a uniform H₂–O₂ gas at fixed temperature, the total number density n and O₂ fraction x are constant. The mass-action rates per radical are a = k1·x·n for branching (H+O₂ → OH+O), b for O conversion (O+H₂ → OH+H), cc for OH conversion (OH+H₂ → H₂O+H), kM·x·n² for three-body removal (H+O₂+M → HO₂+M, with M any molecule), and w for wall loss of H. Here k1 and kM are rate coefficients. The radical densities obey d[O]/dt = a[H] − b[O] and d[OH]/dt = a[H] + b[O] − cc[OH]. The net branching rate, φ = 2·k1·x·n − kM·x·n² − w, is the growth rate of [H] when both conversions are fast. Without that approximation, lam is the growth rate of a trial solution with all three radical densities proportional to exp(lam·t). All variables in the theorems are positive.
-/

open Real

namespace ChainBranchingInHOOxidation

/-- With [O]/[H] = a/(lam + b) and [OH]/[H] = a(lam + 2b)/((lam + b)(lam + cc)), the production of OH minus its consumption, per H atom, equals lam times [OH]/[H]. -/
theorem exponential_mode_ratios_satisfy_oh_balance (a b cc lam : ℝ) (ha : 0 < a) (hb : 0 < b) (hcc : 0 < cc) (hlam : 0 < lam) :
    a + b * a / (lam + b) - cc * a * (lam + 2 * b) / ((lam + b) * (lam + cc)) = lam * a * (lam + 2 * b) / ((lam + b) * (lam + cc)) := by
  field_simp
  ring

/-- The net branching rate φ multiplied by −kM/x equals (kM·n − k1)² − (k1² − kM·w/x). -/
theorem net_branching_rate_completed_square (k1 kM w x n : ℝ) (hk1 : 0 < k1) (hkM : 0 < kM) (hw : 0 < w) (hx : 0 < x) (hn : 0 < n) :
    (-kM) * (2 * k1 * x * n - kM * x * n ^ 2 - w) / x = (kM * n - k1) ^ 2 - (k1 ^ 2 - kM * w / x) := by
  field_simp
  ring

/-- In terms of the density scale n* = k1/kM and the loss parameter η = kM·w/(x·k1²), the net branching rate is φ = (w/η)·[1 − η − (n/n* − 1)²]. -/
theorem net_branching_rate_as_parabola_in_scaled_density (k1 kM w x n : ℝ) (hk1 : 0 < k1) (hkM : 0 < kM) (hw : 0 < w) (hx : 0 < x) (hn : 0 < n) :
    2 * k1 * x * n - kM * x * n ^ 2 - w = w / (kM * w / (x * k1 ^ 2)) * (1 - kM * w / (x * k1 ^ 2) - (n * kM / k1 - 1) ^ 2) := by
  field_simp
  ring

/-- At the density n* = k1/kM, the branching rate per H atom, k1·x·n, equals x·k1²/kM. -/
theorem branching_rate_at_central_density (k1 kM x : ℝ) (hk1 : 0 < k1) (hkM : 0 < kM) (hx : 0 < x) :
    k1 * x * (k1 / kM) = x * k1 ^ 2 / kM := by
  ring

/-- At the density n* = k1/kM, the three-body removal rate per H atom, kM·x·n², equals x·k1²/kM. -/
theorem three_body_removal_rate_at_central_density (k1 kM x : ℝ) (hk1 : 0 < k1) (hkM : 0 < kM) (hx : 0 < x) :
    kM * x * (k1 / kM) ^ 2 = x * k1 ^ 2 / kM := by
  field_simp

end ChainBranchingInHOOxidation
